import Mathlib

/-!
# Steady diffusion of carbon through tube and sphere walls

Carbon diffuses radially through the isothermal, single-phase wall of a long austenitic iron tube, in steady state and without sources or sinks. A spherical wall is considered for comparison. In both shapes, ri is the inner radius and ro the outer radius. The carbon concentrations at the inner and outer surfaces are ca and cb, and outward flow counts as positive. The diffusivity depends on the local concentration c as D(c) = Ds·(1 + c/cs), so Ds is its value at zero concentration and cs is the concentration at which it reaches 2·Ds. The geometry factor of a wall is the total flow divided by (ca − cb) and by the mean of D over concentration between cb and ca.
-/

open Real

namespace SteadyDiffusionOfCarbonThroughTube

/-- The derivative of the tube's flow per length with respect to the outer surface concentration cb is −2π/ln(ro/ri) times the diffusivity at cb. -/
theorem deriv_tube_flow_per_length_wrt_outer_concentration (ri ro ca cb cs Ds : ℝ) (hri : 0 < ri) (hro : 0 < ro) (hca : 0 < ca) (hcb : 0 < cb)
    (hcs : 0 < cs) (hDs : 0 < Ds) (hne : log (ro / ri) ≠ 0) :
    deriv (fun cb ↦ 2 * π * Ds * (ca - cb) / log (ro / ri) * (1 + (ca + cb) / (2 * cs))) cb = (-2) * π * Ds * (1 + cb / cs) / log (ro / ri) := by
  have hder : HasDerivAt (fun cb ↦ 2 * π * Ds * (ca - cb) / log (ro / ri) * (1 + (ca + cb) / (2 * cs))) _ cb :=
    ((((hasDerivAt_id' _).const_sub ca).const_mul (2 * π * Ds)).div_const (log (ro / ri))).fun_mul ((((hasDerivAt_id' _).const_add ca).div_const (2 * cs)).const_add 1)
  rw [hder.deriv]
  ring

/-- Doubling both radii of a spherical wall doubles its geometry factor 4π·ri·ro/(ro − ri). -/
theorem sphere_geometry_factor_doubles_with_both_radii (ri ro : ℝ) (hri : 0 < ri) (hro : 0 < ro) (hne : 2 * ro - 2 * ri ≠ 0)
    (hne1 : ro - ri ≠ 0) :
    4 * π * (2 * ri) * (2 * ro) / (2 * ro - 2 * ri) = 2 * (4 * π * ri * ro / (ro - ri)) := by
  field_simp

end SteadyDiffusionOfCarbonThroughTube
